import Mathlib

/-!
# Trap filling and voltage shift in an insulator under constant current

A constant electron current crosses a planar insulator, and every trap sees the same flux. Initially there are Na traps per area, all empty. Each injected electron creates on average G more, born empty. Empty traps capture electrons with cross section sg.

P is the injected fluence (electrons per area), s = sg·P, and ns is the filled-trap density per area without emission. With emission at a constant rate per filled trap, kk is sg plus that rate divided by the electron flux, and fs = sg/kk is the steady-state occupancy of a fixed trap population.

X0 and Xa are the centroid distances of initial and generated traps from the anode. The cathode field stays constant; vf is the voltage shift at P times permittivity over elementary charge. Q is the further fluence up to a second reading, and rs = kk·X0·Na/(Xa·G).
-/

open Real

namespace TrapFillingAndVoltageShiftIn

/-- Without emission, the derivative of the filled-trap density with respect to s at s = 0 equals the initial trap density Na. The generation yield G does not enter it. -/
theorem initial_filling_slope_eq_initial_trap_density (Na G sg : ℝ) (hNa : 0 < Na) (hG : 0 < G) (hsg : 0 < sg) :
    deriv (fun s ↦ Na * (1 - exp (-s)) + G / sg * (s - 1 + exp (-s))) 0 = Na := by
  have hder : HasDerivAt (fun s ↦ Na * (1 - exp (-s)) + G / sg * (s - 1 + exp (-s))) _ 0 :=
    (((hasDerivAt_id' _).fun_neg.exp.const_sub 1).const_mul Na).fun_add ((((hasDerivAt_id' _).sub_const 1).fun_add (hasDerivAt_id' _).fun_neg.exp).const_mul (G / sg))
  rw [hder.deriv]
  norm_num

/-- Without emission, the density of empty traps, i.e. all traps minus filled ones, is Na·exp(−s) + (G/sg)·(1 − exp(−s)). -/
theorem empty_trap_density_without_emission (Na G sg s ns : ℝ) (hNa : 0 < Na) (hG : 0 < G) (hsg : 0 < sg) (hs : 0 < s)
    (ens : ns = Na * (1 - exp (-s)) + G / sg * (s - 1 + exp (-s))) :
    Na + G * s / sg - ns = Na * exp (-s) + G / sg * (1 - exp (-s)) := by
  subst ens
  ring

/-- With emission, the derivative of the filled-trap density with respect to the fluence P is sg·Na·exp(−kk·P) + fs·G·(1 − exp(−kk·P)). -/
theorem filling_rate_per_fluence_with_emission (P Na G sg kk fs : ℝ) (hP : 0 < P) (hNa : 0 < Na) (hG : 0 < G) (hsg : 0 < sg)
    (hkk : 0 < kk) (efs : fs = sg / kk) :
    deriv (fun P ↦ sg / kk * Na * (1 - exp ((-kk) * P)) + sg / kk * G / kk * (kk * P - 1 + exp ((-kk) * P))) P = sg * Na * exp ((-kk) * P) + fs * G * (1 - exp ((-kk) * P)) := by
  subst efs
  have hder : HasDerivAt (fun P ↦ sg / kk * Na * (1 - exp ((-kk) * P)) + sg / kk * G / kk * (kk * P - 1 + exp ((-kk) * P))) _ P :=
    ((((hasDerivAt_id' _).const_mul (-kk)).exp.const_sub 1).const_mul (sg / kk * Na)).fun_add (((((hasDerivAt_id' _).const_mul kk).sub_const 1).fun_add ((hasDerivAt_id' _).const_mul (-kk)).exp).const_mul (sg / kk * G / kk))
  rw [hder.deriv]
  field_simp
  ring

/-- Between the fluences P and P + Q, the scaled voltage shift rises per unit fluence by Xa·fs·G times the factor 1 + (rs − 1)·(exp(−kk·P) − exp(−kk·(P + Q)))/(kk·Q). -/
theorem two_point_slope_of_scaled_voltage_shift (P Q Na G sg kk X0 Xa fs rs vf : ℝ) (hP : 0 < P) (hQ : 0 < Q) (hNa : 0 < Na) (hG : 0 < G)
    (hsg : 0 < sg) (hkk : 0 < kk) (hX0 : 0 < X0) (hXa : 0 < Xa) (efs : fs = sg / kk)
    (ers : rs = kk * X0 * Na / (Xa * G))
    (evf : vf = X0 * fs * Na * (1 - exp ((-kk) * P)) + Xa * (fs * G / kk) * (kk * P - 1 + exp ((-kk) * P))) :
    (X0 * (sg / kk) * Na * (1 - exp ((-kk) * (P + Q))) + Xa * (sg / kk * G / kk) * (kk * (P + Q) - 1 + exp ((-kk) * (P + Q))) - vf) / Q = Xa * fs * G * (1 + (rs - 1) * (exp ((-kk) * P) - exp ((-kk) * (P + Q))) / (kk * Q)) := by
  subst evf ers efs
  field_simp
  ring

end TrapFillingAndVoltageShiftIn
